import Mathlib

/-!
# Wave-vector-dependent screening of a point charge in a crystal

A point charge sits in a crystal that responds linearly and isotropically. Each Fourier component of its bare Coulomb potential is divided by a static dielectric function ε(q), where q is the magnitude of the wave vector. The screening model is 1/ε(q) = 1/es + (1 − 1/es)·q²/(q² + kap²). Here es is the static dielectric constant, the value of ε at q = 0, and kap is the inverse length that sets the scale on which ε(q) changes with q. Apart from a constant prefactor, the bare Coulomb potential has the Fourier transform 1/q², and the screened one has 1/(q² ε(q)).
-/

open Real

namespace WaveVectorDependentScreeningOfA

/-- The inverse dielectric function of the model, given as a sum of two terms, equals the single fraction (q² + kap²/es)/(q² + kap²). -/
theorem inverse_dielectric_function_eq_single_fraction (q kap es : ℝ) (hq : 0 < q) (hkap : 0 < kap) (hes : 0 < es) :
    1 / es + (1 - 1 / es) * q ^ 2 / (q ^ 2 + kap ^ 2) = (q ^ 2 + kap ^ 2 / es) / (q ^ 2 + kap ^ 2) := by
  field_simp
  ring

/-- The inverse dielectric function divided by q² is the sum of a Coulomb term 1/(es·q²) and a Yukawa term 1/(q² + kap²) with weight 1 − 1/es. -/
theorem screened_coulomb_transform_eq_coulomb_add_yukawa (q kap es : ℝ) (hq : 0 < q) (hkap : 0 < kap) (hes : 0 < es) :
    (q ^ 2 + kap ^ 2 / es) / (q ^ 2 + kap ^ 2) / q ^ 2 = 1 / (es * q ^ 2) + (1 - 1 / es) / (q ^ 2 + kap ^ 2) := by
  field_simp
  ring

end WaveVectorDependentScreeningOfA
